import Mathlib

/-!
# Domain wall at a smooth widening of a magnetic track

A magnetic track of uniform thickness t widens smoothly from w₁ to w₂ over a length scale ℓ. A straight domain wall crosses it at position x, perpendicular to the axis. The magnetisation is +Mₛ behind the wall and −Mₛ ahead, and a field H points along +Mₛ. The wall energy per area σ and Mₛ are uniform; position-dependent magnetostatic energy, other pinning and thermal activation are left out.

Here u = x/ℓ, r = w₂/w₁, width is the local track width divided by w₁, and slope is the derivative of ln(width) with respect to u. The reduced field is eta = 2μ₀MₛℓH/σ. With y = exp u, equilibrium of the wall reads eta·r·y² − b·y + eta = 0, where b = r − 1 − eta·(r + 1).
-/

open Real

namespace DomainWallAtASmoothWidening

/-- The function u + (r − 1) ln(1 + exp u), the track area behind the wall in units of w₁ℓ up to a constant, has the local width as its derivative with respect to u. -/
theorem deriv_swept_area_eq_width (u r width : ℝ) (hr : 0 < r) (ewidth : width = (1 + r * exp u) / (1 + exp u)) :
    deriv (fun u ↦ u + (r - 1) * log (1 + exp u)) u = width := by
  subst ewidth
  have hder : HasDerivAt (fun u ↦ u + (r - 1) * log (1 + exp u)) _ u :=
    (hasDerivAt_id' _).fun_add ((((hasDerivAt_id' _).exp.const_add 1).log (by positivity)).const_mul (r - 1))
  rw [hder.deriv]
  field_simp
  ring

/-- For the track section from u = −3 to u = 4, the Zeeman energy of the two oppositely magnetised parts, in units of μ₀MₛHtw₁ℓ, has the derivative −2·width with respect to the wall position u. -/
theorem deriv_zeeman_energy_eq_neg_two_width (u r width : ℝ) (hr : 0 < r) (ewidth : width = (1 + r * exp u) / (1 + exp u)) :
    deriv (fun u ↦ (-(u + (r - 1) * log (1 + exp u) - ((-3) + (r - 1) * log (1 + exp (-3))))) + (4 + (r - 1) * log (1 + exp 4) - (u + (r - 1) * log (1 + exp u)))) u = (-2) * width := by
  subst ewidth
  have hder : HasDerivAt (fun u ↦ (-(u + (r - 1) * log (1 + exp u) - ((-3) + (r - 1) * log (1 + exp (-3))))) + (4 + (r - 1) * log (1 + exp 4) - (u + (r - 1) * log (1 + exp u)))) _ u :=
    (((hasDerivAt_id' _).fun_add ((((hasDerivAt_id' _).exp.const_add 1).log (by positivity)).const_mul (r - 1))).sub_const ((-3) + (r - 1) * log (1 + exp (-3)))).fun_neg.fun_add (((hasDerivAt_id' _).fun_add ((((hasDerivAt_id' _).exp.const_add 1).log (by positivity)).const_mul (r - 1))).const_sub (4 + (r - 1) * log (1 + exp 4)))
  rw [hder.deriv]
  field_simp
  ring

/-- The logarithm of the width profile (1 + r exp u)/(1 + exp u) has the derivative (r − 1) exp u / ((1 + r exp u)(1 + exp u)) with respect to u. -/
theorem deriv_log_width_eq_slope (u r slope : ℝ) (hr : 0 < r)
    (eslope : slope = (r - 1) * exp u / ((1 + r * exp u) * (1 + exp u))) :
    deriv (fun u ↦ log ((1 + r * exp u) / (1 + exp u))) u = slope := by
  subst eslope
  have hder : HasDerivAt (fun u ↦ log ((1 + r * exp u) / (1 + exp u))) _ u :=
    ((((hasDerivAt_id' _).exp.const_mul r).const_add 1).fun_div ((hasDerivAt_id' _).exp.const_add 1) (by positivity)).log (by positivity)
  rw [hder.deriv]
  field_simp
  ring

/-- The sum of wall energy and Zeeman energy, in units of σtw₁ and up to a constant, has the derivative width·(slope − eta) with respect to the wall position u. -/
theorem deriv_total_energy_eq_width_mul_slope_sub_field (u r eta slope width : ℝ) (hr : 0 < r) (heta : 0 < eta)
    (eslope : slope = (r - 1) * exp u / ((1 + r * exp u) * (1 + exp u)))
    (ewidth : width = (1 + r * exp u) / (1 + exp u)) :
    deriv (fun u ↦ (1 + r * exp u) / (1 + exp u) - eta * (u + (r - 1) * log (1 + exp u))) u = width * (slope - eta) := by
  subst ewidth eslope
  have hder : HasDerivAt (fun u ↦ (1 + r * exp u) / (1 + exp u) - eta * (u + (r - 1) * log (1 + exp u))) _ u :=
    ((((hasDerivAt_id' _).exp.const_mul r).const_add 1).fun_div ((hasDerivAt_id' _).exp.const_add 1) (by positivity)).fun_sub (((hasDerivAt_id' _).fun_add ((((hasDerivAt_id' _).exp.const_add 1).log (by positivity)).const_mul (r - 1))).const_mul eta)
  rw [hder.deriv]
  field_simp
  ring

/-- The discriminant b² − 4·eta²·r of the quadratic equation for the equilibrium positions is the product of r − 1 − eta·(1 + √r)² and r − 1 − eta·(1 − √r)². -/
theorem equilibrium_discriminant_factorization (r eta b : ℝ) (hr : 0 < r) (heta : 0 < eta) (eb : b = r - 1 - eta * (r + 1)) :
    b ^ 2 - 4 * eta ^ 2 * r = (r - 1 - eta * (1 + √r) ^ 2) * (r - 1 - eta * (1 - √r) ^ 2) := by
  subst eb
  grind

/-- At u = 0 the relative slope of the track width equals (r − 1)/(2(r + 1)). -/
theorem slope_at_origin (r : ℝ) (hr : 0 < r) :
    (r - 1) * exp 0 / ((1 + r * exp 0) * (1 + exp 0)) = (r - 1) / (2 * (r + 1)) := by
  simp
  ring

end DomainWallAtASmoothWidening
